import Mathlib

/-!
# The quadratic equation that bounds the folded-diagram series

Let H = H₀ + V, with H₀ and V Hermitian, act on a finite-dimensional space. P projects on the eigenspace of H₀ with energy E₀, Q = 1 − P, and Δ > 0 is the distance from E₀ to the nearest eigenvalue of QHQ. The effective interaction is expanded in n-times folded terms Fₙ. Their operator norms obey ‖Fₙ‖ ≤ Δuₙ, where uₙ are the Taylor coefficients in λ of the solution of u = p + qλu/(1 − λu) with u(0) = p. The theorems are algebraic steps in solving this equation.

The variable lam is λ, the parameter counting folds; pp is p = ‖K₀‖/Δ, where K₀ = PVP + PVQ(E₀ − QHQ)⁻¹QVP is the Q-box at E₀; qq is q = ‖QVP‖²/Δ²; uu is the unknown u. All four are dimensionless and taken to be positive.
-/

open Real

namespace TheQuadraticEquationThatBoundsThe

/-- The expression (u − p)(1 − λu) − qλu, obtained by clearing the fraction in the equation for the bounding function u, equals minus the quadratic λu² − [1 + λ(p − q)]u + p. -/
theorem bounding_equation_cleared_of_fraction_is_quadratic (lam pp qq uu : ℝ) (hlam : 0 < lam) (hpp : 0 < pp) (hqq : 0 < qq) (huu : 0 < uu) :
    (uu - pp) * (1 - lam * uu) - qq * lam * uu = -(lam * uu ^ 2 - (1 + lam * (pp - qq)) * uu + pp) := by
  ring

/-- For positive λ, p and q, the discriminant [1 + λ(p − q)]² − 4λp of the quadratic for u equals the product [1 − λ(√p + √q)²][1 − λ(√p − √q)²]. -/
theorem discriminant_of_bounding_quadratic_factorizes (lam pp qq : ℝ) (hlam : 0 < lam) (hpp : 0 < pp) (hqq : 0 < qq) :
    (1 + lam * (pp - qq)) ^ 2 - 4 * lam * pp = (1 - lam * (√pp + √qq) ^ 2) * (1 - lam * (√pp - √qq) ^ 2) := by
  grind

end TheQuadraticEquationThatBoundsThe
